import Mathlib

/-!
# Sputtered copper crossing argon: density profile and pressure-distance law

A target emits J copper atoms per unit area and time across argon toward a parallel wafer at distance gap; x is the distance from the target. Atoms fly forward until thermalised, with probability dx/lam per interval dx, so lam is the mean thermalisation depth in unlimited gas. Thermalised atoms obey Fick's law with constant diffusion coefficient Df. Both surfaces absorb perfectly. The model's steady density of thermalised copper is

n(x) = (J·lam/Df)·[1 − exp(−x/lam) − (x/gap)·(1 − exp(−gap/lam))].

The reduced distance v = gap/lam is proportional to argon pressure times gap, at fixed gas temperature and emission energies. The fraction of emitted atoms deposited on the wafer is f = (1 − exp(−v))/v, the Keller-Simmons law. A fraction exp(−v) of the emitted atoms arrives still energetic; the remaining deposit arrives by diffusion.
-/

open Real

namespace SputteredCopperCrossingArgonDensityProfile

/-- For the density profile n, the energetic flux J·exp(−x/lam) plus the diffusive flux −Df·dn/dx has the same value at every depth x > 0, namely J·(lam/gap)·(1 − exp(−gap/lam)). -/
theorem total_flux_independent_of_depth (x lam gap Df J : ℝ) (hx : 0 < x) (hlam : 0 < lam) (hgap : 0 < gap) (hDf : 0 < Df)
    (hJ : 0 < J) :
    J * exp ((-x) / lam) - Df * deriv (fun x ↦ J * lam / Df * (1 - exp ((-x) / lam) - x / gap * (1 - exp ((-gap) / lam)))) x = J * lam / gap * (1 - exp ((-gap) / lam)) := by
  have hder : HasDerivAt (fun x ↦ J * lam / Df * (1 - exp ((-x) / lam) - x / gap * (1 - exp ((-gap) / lam)))) _ x :=
    ((((hasDerivAt_id' _).fun_neg.div_const lam).exp.const_sub 1).fun_sub (((hasDerivAt_id' _).div_const gap).mul_const (1 - exp ((-gap) / lam)))).const_mul (J * lam / Df)
  rw [hder.deriv]
  field_simp
  ring

/-- The density profile n of thermalised copper is zero at the target, x = 0. -/
theorem thermalised_density_vanishes_at_target (lam gap Df J : ℝ) (hlam : 0 < lam) (hgap : 0 < gap) (hDf : 0 < Df) (hJ : 0 < J) :
    J * lam / Df * (1 - exp ((-0) / lam) - 0 / gap * (1 - exp ((-gap) / lam))) = 0 := by
  norm_num

/-- The density profile n of thermalised copper is zero at the wafer, x = gap. -/
theorem thermalised_density_vanishes_at_wafer (lam gap Df J : ℝ) (hlam : 0 < lam) (hgap : 0 < gap) (hDf : 0 < Df) (hJ : 0 < J) :
    J * lam / Df * (1 - exp ((-gap) / lam) - gap / gap * (1 - exp ((-gap) / lam))) = 0 := by
  field_simp
  ring

/-- For v > 0, the logarithmic derivative (v/f)·df/dv of the deposited fraction f = (1 − exp(−v))/v equals −(f − exp(−v))/f, which is minus the share of the deposit that arrives by diffusion. -/
theorem log_sensitivity_of_deposit_eq_neg_diffused_share (v f : ℝ) (hv : 0 < v) (hne : f ≠ 0) (ef : f = (1 - exp (-v)) / v) :
    v * deriv (fun v ↦ (1 - exp (-v)) / v) v / f = (-(f - exp (-v))) / f := by
  subst ef
  have hder : HasDerivAt (fun v ↦ (1 - exp (-v)) / v) _ v :=
    ((hasDerivAt_id' _).fun_neg.exp.const_sub 1).fun_div (hasDerivAt_id' _) (by positivity)
  rw [hder.deriv]
  field_simp
  ring

end SputteredCopperCrossingArgonDensityProfile
